import Mathlib

/-!
# Step flow and indium retention on a vicinal surface

A vicinal surface with miscut angle m grows by the advance of equally spaced steps of height hs. The growth rate G is the thickness added per unit time along the terrace normal. The terrace width is hs / tan m, and the step velocity is G / tan m.

An indium atom at a step edge escapes at rate g until the edge has advanced by one lattice spacing bs along the direction of step motion; afterwards it stays in the film. This securing advance is taken to be memoryless and independent of escape, with rate k = G / (bs · tan m), the step velocity divided by bs. Under these premises the retained fraction is k / (k + g). The theorems are algebraic identities between these expressions, for positive parameters and nonzero denominators.
-/

open Real

namespace StepFlowAndIndiumRetentionOn

/-- The step height hs divided by the time between successive steps, which is the terrace width hs / tan m over the step velocity G / tan m, equals the growth rate G. -/
theorem step_height_div_step_interval_eq_growth_rate (m hs G : ℝ) (hm : 0 < m) (hhs : 0 < hs) (hG : 0 < G)
    (hne : hs / tan m / (G / tan m) ≠ 0) (hne1 : G / tan m ≠ 0) (hne2 : tan m ≠ 0) :
    hs / (hs / tan m / (G / tan m)) = G := by
  field_simp

/-- With the securing rate k = G / (bs · tan m) and the escape rate g, the retained indium fraction k / (k + g) equals 1 / (1 + g · bs · tan m / G). -/
theorem retained_fraction_in_terms_of_miscut (g m bs G : ℝ) (hg : 0 < g) (hm : 0 < m) (hbs : 0 < bs) (hG : 0 < G)
    (hne : G / (bs * tan m) + g ≠ 0) (hne1 : bs * tan m ≠ 0)
    (hne2 : 1 + g * bs * tan m / G ≠ 0) :
    G / (bs * tan m) / (G / (bs * tan m) + g) = 1 / (1 + g * bs * tan m / G) := by
  grind

end StepFlowAndIndiumRetentionOn
